import Mathlib

/-!
# Currents and gains of a symmetric latched pnp–npn pair

A pnpn path is modelled as a pnp and an npn transistor, each collector connected to the other's base. Both obey the Ebers–Moll equations with the same saturation current I_S and the same positive, bias-independent forward and reverse common-emitter gains, bf and br, without shunts or series resistances. With thermal voltage V_T = kT/q and emitter and collector junction voltages V_BE and V_BC, set x = exp(V_BE/V_T) − 1 and y = exp(V_BC/V_T) − 1; both are positive in the latched state. In units of I_S, the collector current is x − y − y/br and the base current is x/bf + y/br. In the latched pair these are equal, which for bf > 1 fixes the ratio r = x/y = (1 + 2/br)/(1 − 1/bf). For large exponentials the on-state voltage is V_BE + V_T ln r. In the theorems, log is the natural logarithm.
-/

open Real

namespace CurrentsAndGainsOfASymmetric

/-- The sum of the collector and base currents, which is the emitter current, equals (1 + 1/bf)x − y in units of I_S. -/
theorem emitter_current_eq_collector_plus_base (bf br x y : ℝ) (hbf : 0 < bf) (hbr : 0 < br) (hx : 0 < x) (hy : 0 < y) :
    x - y - y / br + (x / bf + y / br) = (1 + 1 / bf) * x - y := by
  ring

/-- In units of I_S, the collector current minus the base current equals (1 − 1/bf)x − (1 + 2/br)y. -/
theorem collector_minus_base_current (bf br x y : ℝ) (hbf : 0 < bf) (hbr : 0 < br) (hx : 0 < x) (hy : 0 < y) :
    x - y - y / br - (x / bf + y / br) = (1 - 1 / bf) * x - (1 + 2 / br) * y := by
  ring

/-- The factor g = 1 + 1/bf − 1/r, with 1/r = (1 − 1/bf)/(1 + 2/br), in the latched emitter current g·I_S·x equals 2(bf + br + 1)/(bf(br + 2)). -/
theorem emitter_current_factor_closed_form (bf br : ℝ) (hbf : 0 < bf) (hbr : 0 < br) :
    1 + 1 / bf - (1 - 1 / bf) / (1 + 2 / br) = 2 * (bf + br + 1) / (bf * (br + 2)) := by
  field_simp
  ring

/-- At fixed br and for bf ≠ 1, the logarithmic derivative of r = (1 + 2/br)/(1 − 1/bf) with respect to the forward gain, bf · ∂ln|r|/∂bf, equals −1/(bf − 1). -/
theorem log_derivative_of_ratio_wrt_forward_gain (bf br : ℝ) (hbf : 0 < bf) (hbr : 0 < br) (hne : 1 - 1 / bf ≠ 0) (hne1 : bf - 1 ≠ 0) :
    bf * deriv (fun bf ↦ log ((1 + 2 / br) / (1 - 1 / bf))) bf = (-1) / (bf - 1) := by
  have hder : HasDerivAt (fun bf ↦ log ((1 + 2 / br) / (1 - 1 / bf))) _ bf :=
    ((hasDerivAt_const _ (1 + 2 / br)).fun_div (((hasDerivAt_const _ 1).fun_div (hasDerivAt_id' _) (by positivity)).const_sub 1) hne).log (by positivity)
  rw [hder.deriv]
  field_simp
  ring

end CurrentsAndGainsOfASymmetric
